import Mathlib

/-!
# Two electrons on a donor in one orbital with an adjustable exponent

A donor core, a point charge of Z elementary charges, binds one or two electrons in a semiconductor with one isotropic parabolic band and constant permittivity. Lengths are in effective Bohr radii and energies in effective Rydbergs, measured from the band edge. Two electrons form a spin singlet and share one spatial orbital proportional to exp(−k·r), where r is the distance from the core and k is the adjustable exponent. One electron in this orbital has the energy k² − 2·Z·k, which is −Z² at k = Z. Two electrons have the energy en2 = 2·k² − 4·Z·k + 5·k/4, whose last term is their mutual repulsion. The screened charge is zs = Z − 5/16; at k = zs the pair energy is −2·zs².
-/

open Real

namespace TwoElectronsOnADonorIn

/-- The energy of two electrons in the orbital with exponent k equals 2·(k − zs)² − 2·zs², where zs is the screened charge. -/
theorem pair_energy_eq_completed_square (k Z en2 zs : ℝ) (hk : 0 < k) (hZ : 0 < Z)
    (een2 : en2 = 2 * k ^ 2 - 4 * Z * k + 5 * k / 4) (ezs : zs = Z - 5 / 16) :
    en2 = 2 * (k - zs) ^ 2 - 2 * zs ^ 2 := by
  subst ezs een2
  ring

/-- The pair energy at exponent zs minus twice the one-electron energy at exponent Z equals 5·Z/4 − 25/128. -/
theorem pair_energy_sub_twice_one_electron_energy (Z zs : ℝ) (hZ : 0 < Z) (ezs : zs = Z - 5 / 16) :
    (-2) * zs ^ 2 + 2 * Z ^ 2 = 5 * Z / 4 - 25 / 128 := by
  subst ezs
  ring

/-- Removing one electron from the pair while the orbital keeps the exponent zs costs the energy zs² − 5·zs/8. -/
theorem frozen_orbital_removal_energy (Z zs : ℝ) (hZ : 0 < Z) (ezs : zs = Z - 5 / 16) :
    zs ^ 2 - 2 * Z * zs + 2 * zs ^ 2 = zs ^ 2 - 5 * zs / 8 := by
  subst ezs
  ring

/-- The energy of one electron at exponent zs lies above its energy at exponent Z by (5/16)². -/
theorem one_electron_relaxation_energy (Z zs : ℝ) (hZ : 0 < Z) (ezs : zs = Z - 5 / 16) :
    zs ^ 2 - 2 * Z * zs + Z ^ 2 = (5 / 16) ^ 2 := by
  subst ezs
  ring

end TwoElectronsOnADonorIn
